import Mathlib

/-!
# Mean-field Widom–Rowlinson mixture: one-component pressure and isotherm slope

In the Widom–Rowlinson mixture, like particles do not interact, and each particle excludes the centres of the other species from a ball of volume v₀. Integrating out species B leaves a one-component fluid of A. The symbol a = ρ_A·v₀ is the reduced number density of A, and th = z_B·v₀ is the reduced activity of B, which is also the inverse reduced temperature of the one-component fluid.

The mean-field approximation takes the excess free energy per volume to be kT·v₀·ρ_A·ρ_B. Two of its results are premises here: the reduced density of B is b = ρ_B·v₀ = th·exp(−a), and the mixture's reduced pressure is P = p·v₀/(kT) = a + b + a·b. The one-component fluid has reduced pressure P − th. The symbol Pt denotes the expression a + th·((1 + a)·exp(−a) − 1) for this pressure.
-/

open Real

namespace MeanFieldWidomRowlinsonMixtureOne

/-- For positive a and th, the mixture's reduced pressure a + b + a·b with b = th·exp(−a), minus th, equals Pt = a + th·((1 + a)·exp(−a) − 1). -/
theorem one_component_pressure_from_mixture_pressure (a th Pt : ℝ) (ha : 0 < a) (hth : 0 < th) (ePt : Pt = a + th * ((1 + a) * exp (-a) - 1)) :
    a + th * exp (-a) + a * (th * exp (-a)) - th = Pt := by
  subst ePt
  ring

/-- For positive a and th, the derivative of the reduced one-component pressure a + th·((1 + a)·exp(−a) − 1) with respect to the reduced density a, at fixed th, is 1 − th·a·exp(−a). -/
theorem one_component_isotherm_slope (a th : ℝ) (ha : 0 < a) (hth : 0 < th) :
    deriv (fun a ↦ a + th * ((1 + a) * exp (-a) - 1)) a = 1 - th * a * exp (-a) := by
  have hder : HasDerivAt (fun a ↦ a + th * ((1 + a) * exp (-a) - 1)) _ a :=
    (hasDerivAt_id' _).fun_add (((((hasDerivAt_id' _).const_add 1).fun_mul (hasDerivAt_id' _).fun_neg.exp).sub_const 1).const_mul th)
  rw [hder.deriv]
  ring

end MeanFieldWidomRowlinsonMixtureOne
